import Mathlib

/-!
# Electrostatic clamping and gas cooling of a wafer

A wafer with a conducting back face is held by an electrostatic clamp and cooled by gas behind it. Between the flat electrode and the wafer lie an insulating plate of thickness d and relative permittivity K, and a gas gap of width g. V is the voltage between electrode and wafer, and ep is the vacuum permittivity. The fields are uniform, the gas has relative permittivity 1, and the insulator carries no free charge.

Heat crosses the gas through two resistances in series, 1/(cc·pp) and g/kk, each for unit area. Here pp is the gas pressure, cc is the heat transfer coefficient per unit pressure when molecules cross the gap without colliding, and kk is the thermal conductivity of the gas, independent of pressure. The heat transfer coefficient is the reciprocal of the summed resistances.
-/

open Real

namespace ElectrostaticClampingAndGasCoolingOf

/-- At fixed voltage, the derivative of the field energy per area, ep·V²/(2(g + d/K)), with respect to the gas gap g is minus the electrostatic attraction per area, (ep/2)·(V/(g + d/K))². -/
theorem deriv_field_energy_wrt_gap_eq_neg_attraction (V g d K ep : ℝ) (hV : 0 < V) (hg : 0 < g) (hd : 0 < d) (hK : 0 < K) (hep : 0 < ep) :
    deriv (fun g ↦ ep * V ^ 2 / (2 * (g + d / K))) g = (-ep) / 2 * (V / (g + d / K)) ^ 2 := by
  have hder : HasDerivAt (fun g ↦ ep * V ^ 2 / (2 * (g + d / K))) _ g :=
    (hasDerivAt_const _ (ep * V ^ 2)).fun_div (((hasDerivAt_id' _).add_const (d / K)).const_mul 2) (by positivity)
  rw [hder.deriv]
  field_simp
  ring

/-- The derivative of the heat transfer coefficient with respect to the gas pressure pp, at fixed gap, is cc/(1 + cc·pp·g/kk)². -/
theorem deriv_heat_transfer_coefficient_wrt_pressure (g cc pp kk : ℝ) (hg : 0 < g) (hcc : 0 < cc) (hpp : 0 < pp) (hkk : 0 < kk) :
    deriv (fun pp ↦ 1 / (1 / (cc * pp) + g / kk)) pp = cc / (1 + cc * pp * g / kk) ^ 2 := by
  have hder : HasDerivAt (fun pp ↦ 1 / (1 / (cc * pp) + g / kk)) _ pp :=
    (hasDerivAt_const _ 1).fun_div (((hasDerivAt_const _ 1).fun_div ((hasDerivAt_id' _).const_mul cc) (by positivity)).add_const (g / kk)) (by positivity)
  rw [hder.deriv]
  field_simp
  ring

end ElectrostaticClampingAndGasCoolingOf
